import Mathlib

/-!
# Efficiency of power transfer between two coupled coils

Two coils with inductances L₁, L₂, series resistances R₁, R₂ > 0 and mutual inductance M = k√(L₁L₂) form a linear circuit driven at angular frequency ω. Their quality factors are Qᵢ = ωLᵢ/Rᵢ, and winding capacitances are neglected. The secondary feeds a load of resistance R_L > 0 and is tuned: the load reactance cancels ωL₂. The efficiency η is the average power in the load divided by the average power entering the primary.

The theorems use the positive variables u = k²Q₁Q₂ = ω²M²/(R₁R₂) and r = R_L/R₂, the load ratio. Kirchhoff's voltage law gives

1/η = 1 + 1/r + (1 + r)²/(ur),

which is taken as the premise. The load ratio r = 1 + u gives the greatest load power at fixed source voltage when a lossless series capacitor cancels ωL₁.
-/

open Real

namespace EfficiencyOfPowerTransferBetweenTwo

/-- With the secondary tuned, the reciprocal efficiency at load ratio r equals the load-independent term (1 + √(1 + u))²/u plus the term (r − √(1 + u))²/(ur). -/
theorem inverse_efficiency_completed_square (u r : ℝ) (hu : 0 < u) (hr : 0 < r) :
    1 + 1 / r + (1 + r) ^ 2 / (u * r) = (1 + √(1 + u)) ^ 2 / u + (r - √(1 + u)) ^ 2 / (u * r) := by
  grind

/-- The expression u/(1 + √(1 + u))² for the maximum efficiency equals (√(1 + u) − 1)/(√(1 + u) + 1). -/
theorem max_efficiency_alternative_form (u : ℝ) (hu : 0 < u) :
    u / (1 + √(1 + u)) ^ 2 = (√(1 + u) - 1) / (√(1 + u) + 1) := by
  grind

/-- With the secondary tuned and the load ratio r = 1 + u, the efficiency equals u/(2(u + 2)). -/
theorem efficiency_at_load_ratio_one_add_u (u : ℝ) (hu : 0 < u) :
    1 / (1 + 1 / (1 + u) + (2 + u) ^ 2 / (u * (1 + u))) = u / (2 * (u + 2)) := by
  field_simp
  ring

end EfficiencyOfPowerTransferBetweenTwo
